import Mathlib

/-!
# Mean sign and partition polynomials of a frustrated Ising cube

Eight spins on a cube have H = −Σ Jᵢⱼσˣᵢσˣⱼ with twelve couplings ±J. Sampling in the z basis gives signed weights; x denotes their mean sign. With t = tanh(βJ) at inverse temperature β, the partition function is 2⁸cosh¹²(βJ)·P(t). Each distinct L-bond boundary of a group of faces adds ±tᴸ to P, signed by its coupling product. The boundaries are the empty one, 6 single faces (L=4), 12 adjacent pairs and 4 corner triples (L=6), and 3 opposite pairs and 6 three-face strips (L=8).

Pref is P with one negative bond, which lies in the fraction L/12 of the length-L boundaries. Pall is P with all six faces frustrated (negative coupling product). The theorems take the factored forms of Pref and Pall as premises.
-/

open Real

namespace MeanSignAndPartitionPolynomialsOf

/-- A sign that is +1 with probability (1 + x)/2 and −1 with probability (1 − x)/2 has variance 1 − x² about its mean x > 0. -/
theorem sign_variance_eq_one_sub_mean_sq (x : ℝ) (hx : 0 < x) :
    (1 + x) / 2 * (1 - x) ^ 2 + (1 - x) / 2 * ((-1) - x) ^ 2 = 1 - x ^ 2 := by
  ring

/-- For the cube with one negative bond, Pref = (1 − t⁴)(1 + 3t⁴) equals the ferromagnetic polynomial 1 + 6t⁴ + 16t⁶ + 9t⁸ with each term of length L multiplied by 1 − 2L/12, that is, with the fraction L/12 of those boundaries reversed in sign. -/
theorem one_negative_bond_polynomial_eq_signed_boundary_sum (t Pref : ℝ) (ht : 0 < t) (ePref : Pref = (1 - t ^ 4) * (1 + 3 * t ^ 4)) :
    Pref = 1 + 6 * (1 - 2 * 4 / 12) * t ^ 4 + 16 * (1 - 2 * 6 / 12) * t ^ 6 + 9 * (1 - 2 * 8 / 12) * t ^ 8 := by
  subst ePref
  ring

/-- For the cube with one negative bond, Pref = (1 − t⁴)(1 + 3t⁴) expands to 1 + 2t⁴ − 3t⁸. -/
theorem one_negative_bond_polynomial_expansion (t Pref : ℝ) (ht : 0 < t) (ePref : Pref = (1 - t ^ 4) * (1 + 3 * t ^ 4)) :
    Pref = 1 + 2 * t ^ 4 - 3 * t ^ 8 := by
  subst ePref
  ring

/-- For the cube with six frustrated faces, Pall = (1 − t²)³(1 + 3t²) equals 1 − 6t⁴ + (12 − 4)t⁶ + (3 − 6)t⁸, the sum over boundaries with a factor −1 for each face in the group. -/
theorem fully_frustrated_polynomial_eq_signed_boundary_sum (t Pall : ℝ) (ht : 0 < t) (ePall : Pall = (1 - t ^ 2) ^ 3 * (1 + 3 * t ^ 2)) :
    Pall = 1 - 6 * t ^ 4 + (12 - 4) * t ^ 6 + (3 - 6) * t ^ 8 := by
  subst ePall
  ring

/-- For the cube with six frustrated faces, Pall = (1 − t²)³(1 + 3t²) expands to 1 − 6t⁴ + 8t⁶ − 3t⁸. -/
theorem fully_frustrated_polynomial_expansion (t Pall : ℝ) (ht : 0 < t) (ePall : Pall = (1 - t ^ 2) ^ 3 * (1 + 3 * t ^ 2)) :
    Pall = 1 - 6 * t ^ 4 + 8 * t ^ 6 - 3 * t ^ 8 := by
  subst ePall
  ring

end MeanSignAndPartitionPolynomialsOf
